import Mathlib

/-!
# Gated perimeter density of a tapered wire array

Vertical wires stand in a square array, one per cell. Each is a truncated cone that narrows upward, surrounded by a gate centred at half the wire height. The gate diameter d is the wire diameter at half height, s is the edge-to-edge spacing at the base, and the taper length w is the base diameter minus d. The pitch is therefore d + s + w. The gated perimeter density, which is the gated circumference averaged over the gate height per unit of substrate area, is π d/(d + s + w)². Straight walls have w = 0. The shorthand b stands for s + w, and v for w/s.
-/

open Real

namespace GatedPerimeterDensityOfATapered

/-- At a gate diameter equal to the base spacing s, the derivative of the logarithm of the density with respect to the gate diameter is w/(s(2s + w)). -/
theorem log_density_slope_at_diameter_eq_spacing (s w : ℝ) (hs : 0 < s) (hw : 0 < w) :
    deriv (fun d ↦ log (π * d / (d + s + w) ^ 2)) s = w / (s * (2 * s + w)) := by
  have hder : HasDerivAt (fun d ↦ log (π * d / (d + s + w) ^ 2)) _ s :=
    (((hasDerivAt_id' _).const_mul π).fun_div ((((hasDerivAt_id' _).add_const s).add_const w).fun_pow 2) (by positivity)).log (by positivity)
  rw [hder.deriv]
  field_simp
  ring

/-- The squared pitch (d + b)² equals (d − b)² plus 4bd. -/
theorem sq_add_eq_sq_sub_add_four_mul (d b : ℝ) (hd : 0 < d) (hb : 0 < b) :
    (d + b) ^ 2 = (d - b) ^ 2 + 4 * b * d := by
  ring

/-- The density π d/(d + b)² can be written with the gate diameter only in the denominator, as π/(4b + (d − b)²/d). -/
theorem density_eq_pi_div_square_form (d b : ℝ) (hd : 0 < d) (hb : 0 < b) (hne : 4 * b + (d - b) ^ 2 / d ≠ 0) :
    π * d / (d + b) ^ 2 = π / (4 * b + (d - b) ^ 2 / d) := by
  field_simp
  ring

/-- The derivative of the density with respect to the gate diameter is zero at d = s + w. -/
theorem density_stationary_at_spacing_add_taper (s w : ℝ) (hs : 0 < s) (hw : 0 < w) :
    deriv (fun d ↦ π * d / (d + s + w) ^ 2) (s + w) = 0 := by
  have hder : HasDerivAt (fun d ↦ π * d / (d + s + w) ^ 2) _ (s + w) :=
    ((hasDerivAt_id' _).const_mul π).fun_div ((((hasDerivAt_id' _).add_const s).add_const w).fun_pow 2) (by positivity)
  rw [hder.deriv]
  ring

/-- At the gate diameter d = s + w, the density equals π/(4(s + w)). -/
theorem density_at_spacing_add_taper (s w : ℝ) (hs : 0 < s) (hw : 0 < w) :
    π * (s + w) / (s + w + s + w) ^ 2 = π / (4 * (s + w)) := by
  field_simp
  ring

/-- The ratio 1/(1 + v) of the tapered density at d = s + w to the straight-wire density at d = s equals 1 − v plus the remainder v²/(1 + v). -/
theorem density_ratio_eq_first_order_add_remainder (v : ℝ) (hv : 0 < v) :
    1 / (1 + v) = 1 - v + v ^ 2 / (1 + v) := by
  field_simp
  ring

/-- The ratio s/(s + w) of the tapered density at d = s + w to the straight-wire density at d = s has the derivative −1/s with respect to the taper length at w = 0. -/
theorem density_ratio_slope_at_zero_taper (s : ℝ) (hs : 0 < s) (hne : s + 0 ≠ 0) :
    deriv (fun w ↦ s / (s + w)) 0 = (-1) / s := by
  have hder : HasDerivAt (fun w ↦ s / (s + w)) _ 0 :=
    (hasDerivAt_const _ s).fun_div ((hasDerivAt_id' _).const_add s) (by positivity)
  rw [hder.deriv]
  field_simp
  ring

/-- With the gate diameter held at s, the derivative of the logarithm of the density with respect to the taper length is −1/s at w = 0. -/
theorem log_density_taper_slope_at_fixed_diameter (s : ℝ) (hs : 0 < s) (hne : (s + s + 0) ^ 2 ≠ 0) :
    deriv (fun w ↦ log (π * s / (s + s + w) ^ 2)) 0 = (-1) / s := by
  have hder : HasDerivAt (fun w ↦ log (π * s / (s + s + w) ^ 2)) _ 0 :=
    ((hasDerivAt_const _ (π * s)).fun_div (((hasDerivAt_id' _).const_add (s + s)).fun_pow 2) (by positivity)).log (by positivity)
  rw [hder.deriv]
  field_simp
  ring

/-- The density at gate diameter s, relative to that at gate diameter s + w, is 4s(s + w)/(2s + w)², which equals 1 − w²/(2s + w)². -/
theorem relative_density_for_gate_diameter_eq_spacing (s w : ℝ) (hs : 0 < s) (hw : 0 < w) :
    4 * s * (s + w) / (2 * s + w) ^ 2 = 1 - w ^ 2 / (2 * s + w) ^ 2 := by
  field_simp
  ring

/-- If the base diameter is s, so that the gate diameter is s − w, the density relative to that at gate diameter s + w is 1 − w²/s². -/
theorem relative_density_for_base_diameter_eq_spacing (s w : ℝ) (hs : 0 < s) (hw : 0 < w) :
    π * (s - w) / (4 * s ^ 2) / (π / (4 * (s + w))) = 1 - w ^ 2 / s ^ 2 := by
  field_simp
  ring

end GatedPerimeterDensityOfATapered
